import Mathlib

/-!
# Electron currents in the plasma and anode of a p-i-n diode

A p-i-n diode carries a quasi-neutral electron–hole plasma beside a p-type anode with fully ionised acceptors. Currents flow by drift and diffusion, with x pointing from anode to cathode. Mobilities are constant, the Einstein relation holds, and the anode has no recombination.

q0 is the elementary charge, an and ap are the electron and hole mobilities, and vt is the thermal voltage k_BT/q0, so Dₙ = an·vt and Dₚ = ap·vt. In the plasma, n0 is the common carrier density, Ef the electric field and g = dn0/dx. In the anode, NN is the acceptor density, m0 the local electron density, Jp0 the hole current density and g = dm0/dx. Further, s = m0/NN and cc = 1 − (an/ap)·Jp0/Jₙ, where Jₙ is the electron current density.
-/

open Real

namespace ElectronCurrentsInThePlasmaAnd

/-- In the plasma, the electron current density minus the fraction an/(an + ap) of the total current density equals q0·Dₐ·g, where Dₐ = 2DₙDₚ/(Dₙ + Dₚ) is the ambipolar diffusion coefficient. -/
theorem electron_current_sub_ambipolar_share (an ap vt g n0 Ef q0 : ℝ) (han : 0 < an) (hap : 0 < ap) (hvt : 0 < vt) (hg : 0 < g)
    (hn0 : 0 < n0) (hEf : 0 < Ef) (hq0 : 0 < q0) :
    q0 * an * n0 * Ef + q0 * an * vt * g - an / (an + ap) * (q0 * (an + ap) * n0 * Ef + q0 * vt * (an - ap) * g) = q0 * g * 2 * (an * vt) * (ap * vt) / (an * vt + ap * vt) := by
  field_simp
  ring

/-- With the anode field expressed through the hole current, the electron current density times the hole density NN + m0, minus (an/ap)·m0·Jp0, equals q0·Dₙ·(NN + 2·m0)·g. -/
theorem anode_electron_current_with_field_eliminated (an ap vt g q0 Jp0 NN m0 : ℝ) (han : 0 < an) (hap : 0 < ap) (hvt : 0 < vt) (hg : 0 < g)
    (hq0 : 0 < q0) (hJp0 : 0 < Jp0) (hNN : 0 < NN) (hm0 : 0 < m0) :
    (q0 * an * m0 * (Jp0 + q0 * ap * vt * g) / (q0 * ap * (NN + m0)) + q0 * an * vt * g) * (NN + m0) - an / ap * m0 * Jp0 = q0 * an * vt * (NN + 2 * m0) * g := by
  field_simp
  ring

/-- For positive cc, the function 2s/cc + (cc − 2)/cc²·ln(1 + cc·s) of the scaled electron density s has the derivative (1 + 2s)/(1 + cc·s), the integrand of the anode leakage integral. -/
theorem deriv_anode_leakage_antiderivative (s cc : ℝ) (hs : 0 < s) (hcc : 0 < cc) :
    deriv (fun s ↦ 2 * s / cc + (cc - 2) / cc ^ 2 * log (1 + cc * s)) s = (1 + 2 * s) / (1 + cc * s) := by
  have hder : HasDerivAt (fun s ↦ 2 * s / cc + (cc - 2) / cc ^ 2 * log (1 + cc * s)) _ s :=
    (((hasDerivAt_id' _).const_mul 2).div_const cc).fun_add (((((hasDerivAt_id' _).const_mul cc).const_add 1).log (by positivity)).const_mul ((cc - 2) / cc ^ 2))
  rw [hder.deriv]
  field_simp
  ring

end ElectronCurrentsInThePlasmaAnd
